import Mathlib

/-!
# Ripple instability of an ion-eroded binary target: identities for the determinant and the threshold

Ions erode a binary target at normal incidence. The height H and composition deviation φ are assumed to evolve in time T by the linear model

∂H/∂T = Aφ − Sx·∇²H − Kx·∇⁴H,
∂φ/∂T = −Rx·φ + G∇²H + Dx·∇²φ,

with positive Sx (curvature-dependent erosion), Kx (smoothing), Rx (relaxation rate) and Dx (diffusivity). With length unit √(Kx/Sx) and time unit Kx/Sx², the parameters are a=Rx·Kx/Sx², c=Dx/Sx and the coupling b=A·G·Kx/Sx³.

The scaled height and composition amplitudes of a ripple with squared scaled wavenumber q evolve by the matrix with rows (mq, 1) and (−bq, −nq). Here mq=q−q² is the uncoupled height growth rate and nq=a+cq the uncoupled composition decay rate. The determinant is Del=q[b−bT+c(q−qT)²], where bT=(a+c)²/(4c) and qT=(c−a)/(2c). For c>1 and c>a, bT is the instability threshold and qT the squared wavenumber that is neutral there.
-/

open Real

namespace RippleInstabilityOfAnIonEroded

/-- For positive a, b, c and q, the rate mq − bq/nq, at which the height grows if the composition follows it without delay, equals −Del/nq. -/
theorem slaved_composition_rate_eq_neg_det_div_decay_rate (a b c q bT qT Del mq nq : ℝ) (ha : 0 < a) (hb : 0 < b) (hc : 0 < c) (hq : 0 < q)
    (ebT : bT = (a + c) ^ 2 / (4 * c)) (eqT : qT = (c - a) / (2 * c))
    (eDel : Del = q * (b - bT + c * (q - qT) ^ 2)) (emq : mq = q - q ^ 2)
    (enq : nq = a + c * q) :
    mq - b * q / nq = (-Del) / nq := by
  subst enq emq eDel eqT ebT
  field_simp
  ring

/-- For positive a, b and c, the expression qT² − (bT − b)/c, which is the product of the roots qT ± √((bT − b)/c) of Del/q, equals (b − a)/c. -/
theorem product_of_band_edges (a b c bT qT : ℝ) (ha : 0 < a) (hb : 0 < b) (hc : 0 < c)
    (ebT : bT = (a + c) ^ 2 / (4 * c)) (eqT : qT = (c - a) / (2 * c)) :
    qT ^ 2 - (bT - b) / c = (b - a) / c := by
  subst eqT ebT
  field_simp
  ring

/-- For positive a and c, the difference between the couplings bT and a is (c − a)²/(4c). -/
theorem threshold_coupling_sub_a_eq_square_div (a c bT : ℝ) (ha : 0 < a) (hc : 0 < c) (ebT : bT = (a + c) ^ 2 / (4 * c)) :
    bT - a = (c - a) ^ 2 / (4 * c) := by
  subst ebT
  field_simp
  ring

/-- For positive Sx, Kx, Rx and Dx, the value bT·Sx³/Kx that the product A·G takes at b = bT equals (Rx·Kx + Dx·Sx)²/(4·Dx·Kx). -/
theorem threshold_coupling_in_physical_coefficients (Sx Kx Rx Dx : ℝ) (hSx : 0 < Sx) (hKx : 0 < Kx) (hRx : 0 < Rx) (hDx : 0 < Dx) :
    (Rx * Kx / Sx ^ 2 + Dx / Sx) ^ 2 / (4 * (Dx / Sx)) * Sx ^ 3 / Kx = (Rx * Kx + Dx * Sx) ^ 2 / (4 * Dx * Kx) := by
  field_simp

end RippleInstabilityOfAnIonEroded
